import Mathlib

/-!
# Precursor delivery from a scandium or yttrium source by a carrier gas

A carrier gas with molar flow fsym passes over a condensed Sc or Y precursor that supplies the growth of ScAlN or YAlN. The outgoing gas is an ideal mixture at total pressure Psym, with precursor partial pressure psym and precursor molar flow n. The precursor's vapour pressure is pᵥ < Psym. The steady net evaporation rate is modelled as n = κ(pᵥ − psym), with conductance κ > 0. With Dalton's law this gives the source balance pᵥ = n/κ + Psym·n/(fsym + n).

The symbol dsym is the carrier's partial pressure: Psym − psym in the mole-fraction theorem, and its value at saturation, Psym − pᵥ, in the source-balance theorem. Further, rsym = pᵥ/(Psym − pᵥ); usym = fsym/(κ(Psym − pᵥ)) is the reduced carrier flow; and ssym = n/(fsym·rsym) is the degree of saturation, the delivered flow divided by that of a saturated source.
-/

open Real

namespace PrecursorDeliveryFromAScandiumOr

/-- With the precursor flow n = fsym·psym/dsym, the mole fraction n/(fsym + n) of precursor in the outgoing gas equals its share psym/(psym + dsym) of the total pressure. -/
theorem precursor_mole_fraction_eq_pressure_fraction (fsym psym dsym : ℝ) (hfsym : 0 < fsym) (hpsym : 0 < psym) (hdsym : 0 < dsym) :
    fsym * psym / dsym / (fsym + fsym * psym / dsym) = psym / (psym + dsym) := by
  field_simp
  ring

/-- At fixed carrier flow and total pressure, and for psym ≠ Psym, the derivative of the precursor flow fsym·psym/(Psym − psym) with respect to the partial pressure psym is fsym·Psym/(Psym − psym)². -/
theorem deriv_precursor_flow_wrt_partial_pressure (fsym psym Psym : ℝ) (hfsym : 0 < fsym) (hpsym : 0 < psym) (hPsym : 0 < Psym)
    (hne : Psym - psym ≠ 0) (hne1 : (Psym - psym) ^ 2 ≠ 0) :
    deriv (fun psym ↦ fsym * psym / (Psym - psym)) psym = fsym * Psym / (Psym - psym) ^ 2 := by
  have hder : HasDerivAt (fun psym ↦ fsym * psym / (Psym - psym)) _ psym :=
    ((hasDerivAt_id' _).const_mul fsym).fun_div ((hasDerivAt_id' _).const_sub Psym) hne
  rw [hder.deriv]
  ring

/-- With n = ssym·fsym·rsym, κ = fsym/(usym·dsym), pᵥ = rsym·dsym and Psym = (1 + rsym)·dsym, the residual n/κ + Psym·n/(fsym + n) − pᵥ of the source balance, multiplied by (1 + rsym·ssym)/pᵥ, equals usym·rsym·ssym² + (1 + usym)·ssym − 1. -/
theorem scaled_source_balance_eq_quadratic_in_saturation (usym rsym ssym fsym dsym : ℝ) (husym : 0 < usym) (hrsym : 0 < rsym) (hssym : 0 < ssym)
    (hfsym : 0 < fsym) (hdsym : 0 < dsym) :
    (ssym * fsym * rsym / (fsym / (usym * dsym)) + (1 + rsym) * dsym * ssym * fsym * rsym / (fsym + ssym * fsym * rsym) - rsym * dsym) * (1 + rsym * ssym) / (rsym * dsym) = usym * rsym * ssym ^ 2 + (1 + usym) * ssym - 1 := by
  field_simp
  ring

/-- The ratio (1 + usym + usym·rsym)/(1 + usym) of the upper bound 1/(1 + usym) to the lower bound 1/(1 + usym + usym·rsym) on the degree of saturation equals 1 + usym·rsym/(1 + usym). -/
theorem ratio_of_saturation_bounds (usym rsym : ℝ) (husym : 0 < usym) (hrsym : 0 < rsym) :
    (1 + usym + usym * rsym) / (1 + usym) = 1 + usym * rsym / (1 + usym) := by
  field_simp

end PrecursorDeliveryFromAScandiumOr
